import Mathlib

/-!
# Difference potential of two harmonic electronic states of a diatomic molecule

A non-rotating diatomic molecule is treated in the Born–Oppenheimer approximation, with harmonic potentials in an upper and a lower electronic state. Here ms is the reduced mass, x the bond length, and ra and rb the upper and lower equilibrium lengths. The upper and lower angular frequencies are wa and wb, or w when they are equal. The potentials are V′ = T + ½·ms·wa²·(x − ra)² and V″ = ½·ms·wb²·(x − rb)², where T is the energy between the minima. The mass, frequencies and equilibrium lengths are positive. The r-centroid of a vibrational band (v′,v″) is ⟨v′|x|v″⟩/⟨v′|v″⟩. For the (0,0) band it is (wa·ra + wb·rb)/(wa + wb), which is taken as given. The theorems are algebraic steps in evaluating the difference potential V′ − V″.
-/

open Real

namespace DifferencePotentialOfTwoHarmonicElectronic

/-- At the (0,0) centroid r̄ = (wa·ra + wb·rb)/(wa + wb), the parabolic terms of the two potentials, without their common factor ms/2, cancel: wa²·(r̄ − ra)² − wb²·(r̄ − rb)² = 0. The identity is written with 1 added to both sides. -/
theorem parabolic_terms_cancel_at_zero_zero_centroid (wa wb ra rb : ℝ) (hwa : 0 < wa) (hwb : 0 < wb) (hra : 0 < ra) (hrb : 0 < rb) :
    wa ^ 2 * ((wa * ra + wb * rb) / (wa + wb) - ra) ^ 2 + 1 - wb ^ 2 * ((wa * ra + wb * rb) / (wa + wb) - rb) ^ 2 = 1 := by
  field_simp
  ring

/-- For equal angular frequencies w, the upper parabolic term minus the lower one is linear in the bond length x. It equals −ms·w²·(ra − rb) times the displacement of x from the midpoint (ra + rb)/2 of the equilibrium lengths. -/
theorem equal_frequency_parabola_difference_is_linear (x ms w ra rb : ℝ) (hms : 0 < ms) (hw : 0 < w) (hra : 0 < ra) (hrb : 0 < rb) :
    ms * w ^ 2 * ((x - ra) ^ 2 - (x - rb) ^ 2) / 2 = (-ms) * w ^ 2 * (ra - rb) * (x - (ra + rb) / 2) := by
  ring

end DifferencePotentialOfTwoHarmonicElectronic
